import Mathlib

/-!
# Copper deposition by surface disproportionation without an equilibrated exchange step

A precursor exchanges with vacant surface sites, CuXL + * ⇌ CuX* + L, and adsorbed neighbours disproportionate irreversibly, 2CuX* → Cu + CuX₂ + 2*. Sites are equivalent and adsorbates are non-interacting and randomly mixed. At coverage θ the deposition rate per site is R = qθ², with q the disproportionation constant. The steady state obeys u(1−θ) = vθ+2qθ², where u and v are the filling and reverse-exchange frequencies, proportional to the precursor and ligand pressures respectively.

t0s is the equilibrium coverage θ₀ = u/(u+v); dls is δ = 2qu/(u+v)², which governs the correction to the equilibrium rate. Two steady-state results are taken as given: R/q = (2/(1+vx+√((1+vx)²+8qx)))², with x = 1/u, and the order in precursor, ∂lnR/∂lnu = 1−(2θ₀−1)/√(1+4δ). In the theorem on this order, x instead means θ₀, and d means δ.
-/

open Real

namespace CopperDepositionBySurfaceDisproportionationWithout

/-- For positive u, v and q, the correction parameter δ = 2qu/(u+v)² equals (2q/v)·θ₀(1−θ₀), where θ₀ = u/(u+v) is the equilibrium coverage. -/
theorem correction_parameter_in_terms_of_equilibrium_coverage (u v q dls t0s : ℝ) (hu : 0 < u) (hv : 0 < v) (hq : 0 < q)
    (edls : dls = 2 * q * u / (u + v) ^ 2) (et0s : t0s = u / (u + v)) :
    dls = 2 * q / v * t0s * (1 - t0s) := by
  subst et0s edls
  field_simp
  ring

/-- At fixed positive v and q, the derivative of the reduced rate R/q with respect to the inverse filling frequency x = 1/u is −2(v+2q) at the saturation limit x = 0. -/
theorem rate_slope_in_inverse_filling_frequency_at_saturation (v q : ℝ) (hv : 0 < v) (hq : 0 < q)
    (hne : 1 + v * 0 + √((1 + v * 0) ^ 2 + 8 * q * 0) ≠ 0) :
    deriv (fun x ↦ (2 / (1 + v * x + √((1 + v * x) ^ 2 + 8 * q * x))) ^ 2) 0 = (-2) * (v + 2 * q) := by
  have hder : HasDerivAt (fun x ↦ (2 / (1 + v * x + √((1 + v * x) ^ 2 + 8 * q * x))) ^ 2) _ 0 :=
    ((hasDerivAt_const _ 2).fun_div ((((hasDerivAt_id' _).const_mul v).const_add 1).fun_add ((((((hasDerivAt_id' _).const_mul v).const_add 1).fun_pow 2).fun_add ((hasDerivAt_id' _).const_mul (8 * q))).sqrt (by positivity))) (by positivity)).fun_pow 2
  rw [hder.deriv]
  simp
  ring

/-- At fixed equilibrium coverage x = θ₀ > 0, the derivative of the order in precursor, 1 − (2θ₀−1)/√(1+4δ), with respect to d = δ is 2(2θ₀−1) at δ = 0. -/
theorem precursor_order_slope_in_correction_parameter_at_zero (x : ℝ) (hx : 0 < x) (hne : √(1 + 4 * 0) ≠ 0) :
    deriv (fun d ↦ 1 - (2 * x - 1) / √(1 + 4 * d)) 0 = 2 * (2 * x - 1) := by
  have hder : HasDerivAt (fun d ↦ 1 - (2 * x - 1) / √(1 + 4 * d)) _ 0 :=
    ((hasDerivAt_const _ (2 * x - 1)).fun_div ((((hasDerivAt_id' _).const_mul 4).const_add 1).sqrt (by positivity)) (by positivity)).const_sub 1
  rw [hder.deriv]
  ring

end CopperDepositionBySurfaceDisproportionationWithout
